import Mathlib

/-!
# Kane band: velocity and the difference of p²/2m at two energies

An electron in a non-parabolic Kane band has kinetic energy ε and momentum p related by ε(1 + αε) = p²/(2m), with constant mass m and non-parabolicity α > 0. Its velocity is dε/dp. In a triangular well of slope f, its potential energy at depth z is V = fz. At total energy E, the kinetic energy in the allowed region is E − V, so p²/(2m) = (E − V)(1 + α(E − V)).

In the theorems, pp is the momentum p, mm the mass m, and aa the non-parabolicity α. The symbol epsp is the kinetic energy ε(p) = (√(1 + 2αp²/m) − 1)/(2α). En and Em are two total energies, and Vv is the potential energy V at one depth. The quantities pp, mm, aa, En, Em and Vv are taken to be positive.
-/

open Real

namespace KaneBandVelocityAndTheDifference

/-- The velocity in the Kane band, the derivative of the kinetic energy ε with respect to the momentum p, equals p/(m(1 + 2αε)). -/
theorem kane_band_velocity (pp mm aa epsp : ℝ) (hpp : 0 < pp) (hmm : 0 < mm) (haa : 0 < aa)
    (hne : mm * (1 + 2 * aa * epsp) ≠ 0)
    (eepsp : epsp = (√(1 + 2 * aa * pp ^ 2 / mm) - 1) / (2 * aa)) :
    deriv (fun pp ↦ (√(1 + 2 * aa * pp ^ 2 / mm) - 1) / (2 * aa)) pp = pp / (mm * (1 + 2 * aa * epsp)) := by
  subst eepsp
  have hder : HasDerivAt (fun pp ↦ (√(1 + 2 * aa * pp ^ 2 / mm) - 1) / (2 * aa)) _ pp :=
    (((((((hasDerivAt_id' _).fun_pow 2).const_mul (2 * aa)).div_const mm).const_add 1).sqrt (by positivity)).sub_const 1).div_const (2 * aa)
  rw [hder.deriv]
  grind

/-- At the same potential energy V, the Kane expression (E − V)(1 + α(E − V)) at E = En minus its value at E = Em equals (En − Em) times the weight 1 + α(En + Em − 2V). -/
theorem kane_dispersion_difference_factorises (aa En Em Vv : ℝ) (haa : 0 < aa) (hEn : 0 < En) (hEm : 0 < Em) (hVv : 0 < Vv) :
    (En - Vv) * (1 + aa * (En - Vv)) - (Em - Vv) * (1 + aa * (Em - Vv)) = (En - Em) * (1 + aa * (En + Em - 2 * Vv)) := by
  ring

end KaneBandVelocityAndTheDifference
